import Mathlib

/-!
# Defect fractions and residual resistivity of off-stoichiometric B2 aluminides

A B2 aluminide MAl (M a metal such as Ni) has two equal sublattices and two admitted defects: M antisites on Al sites and M vacancies. Their fractions per lattice site, counting both sublattices and empty sites, are p and w. The Al share of all atoms is then (1/2 − p)/(1 − w), and q is its excess over 1/2, positive for Al-rich crystals. Defects are dilute and scatter independently, with carrier properties, cross sections and volume per site fixed, so they add the residual resistivity ra·p + rv·w. Here ra and rv are the added resistivities per unit site fraction of antisites and of vacancies. With only one species present, an Al-rich crystal has vacancies and added resistivity 2·rv·q/(1 + 2q), while an M-rich crystal with M excess d has antisites and added resistivity ra·d.
-/

open Real

namespace DefectFractionsAndResidualResistivityOf

/-- With antisite fraction p and vacancy fraction w, the Al share of the atoms exceeds 1/2 by (w − 2p)/(2(1 − w)). -/
theorem al_excess_from_defect_fractions (p w : ℝ) (hp : 0 < p) (hw : 0 < w) (hne : 1 - w ≠ 0) (hne1 : 2 * (1 - w) ≠ 0) :
    (1 / 2 - p) / (1 - w) - 1 / 2 = (w - 2 * p) / (2 * (1 - w)) := by
  field_simp
  ring

/-- For q > 0 and antisite fraction p > 0, the vacancy fraction 2(q + p)/(1 + 2q) gives an Al share of 1/2 + q, provided this vacancy fraction is not 1. -/
theorem mixed_defect_vacancy_fraction_gives_al_excess (q p : ℝ) (hq : 0 < q) (hp : 0 < p) (hne : 1 - 2 * (q + p) / (1 + 2 * q) ≠ 0) :
    (1 / 2 - p) / (1 - 2 * (q + p) / (1 + 2 * q)) = 1 / 2 + q := by
  grind

/-- In an Al-rich crystal without antisites, the vacancy fraction 2q/(1 + 2q) gives an Al share of 1/2 + q. -/
theorem vacancy_only_fraction_gives_al_excess (q : ℝ) (hq : 0 < q) (hne : 1 - 2 * q / (1 + 2 * q) ≠ 0) :
    1 / 2 / (1 - 2 * q / (1 + 2 * q)) = 1 / 2 + q := by
  field_simp
  ring

/-- In an Al-rich crystal with vacancies only, the derivative of the added resistivity 2·rv·q/(1 + 2q) with respect to the Al excess q is 2·rv/(1 + 2q)². -/
theorem al_rich_resistivity_slope (q rv : ℝ) (hq : 0 < q) (hrv : 0 < rv) :
    deriv (fun q ↦ 2 * rv * q / (1 + 2 * q)) q = 2 * rv / (1 + 2 * q) ^ 2 := by
  have hder : HasDerivAt (fun q ↦ 2 * rv * q / (1 + 2 * q)) _ q :=
    ((hasDerivAt_id' _).const_mul (2 * rv)).fun_div (((hasDerivAt_id' _).const_mul 2).const_add 1) (by positivity)
  rw [hder.deriv]
  ring

/-- At d = rv/ra − 1/2, the Al-rich expression for the added resistivity per unit excess, 2·rv/(1 + 2d), equals its M-rich counterpart ra. -/
theorem resistivity_per_excess_equal_at_crossover (ra rv : ℝ) (hra : 0 < ra) (hrv : 0 < rv) (hne : 1 + 2 * (rv / ra - 1 / 2) ≠ 0) :
    2 * rv / (1 + 2 * (rv / ra - 1 / 2)) = ra := by
  field_simp
  ring

/-- With both defects present at fixed Al excess q > 0, the derivative of the added resistivity ra·p + 2·rv·(q + p)/(1 + 2q) with respect to the antisite fraction p is ra + 2·rv/(1 + 2q). -/
theorem resistivity_slope_in_antisite_fraction_at_fixed_composition (q p ra rv : ℝ) (hq : 0 < q) (hp : 0 < p) (hra : 0 < ra) (hrv : 0 < rv) :
    deriv (fun p ↦ ra * p + 2 * rv * (q + p) / (1 + 2 * q)) p = ra + 2 * rv / (1 + 2 * q) := by
  have hder : HasDerivAt (fun p ↦ ra * p + 2 * rv * (q + p) / (1 + 2 * q)) _ p :=
    ((hasDerivAt_id' _).const_mul ra).fun_add ((((hasDerivAt_id' _).const_add q).const_mul (2 * rv)).div_const (1 + 2 * q))
  rw [hder.deriv]
  ring

end DefectFractionsAndResidualResistivityOf
